import Mathlib

/-!
# Spin-boson model: free susceptibility and Ohmic low-frequency absorption

A spin S_z = σ_z/2 couples to a boson bath at zero temperature, and χ(ω) is its susceptibility to a force coupled to S_z. Here w is the angular frequency ω, hb is ħ, and a is the dimensionless Ohmic coupling α, with spectral density 2αω at low frequency.

In the first theorem D is the bare tunnelling frequency Δ. Without the bath, S_z connects the ground state to one state at energy ħΔ with squared matrix element 1/4, so the Kubo formula gives χ(ω) = [1/(Δ − ω) + 1/(Δ + ω)]/(4ħ) off resonance.

In the second theorem D is the renormalised frequency Δ_r, defined through the static susceptibility χ₀ = 1/(2ħΔ_r). The Shiba relation of the delocalised phase, Im χ(ω) ≃ 2παħωχ₀² as ω → 0⁺, is taken as a premise. The theorems prove the algebraic rewriting of these two expressions.
-/

open Real

namespace SpinBosonModelFreeSusceptibilityAnd

/-- At a positive frequency ω ≠ Δ, the resonant and antiresonant terms of the free spin's susceptibility, [1/(Δ − ω) + 1/(Δ + ω)]/(4ħ), add up to Δ/(2ħ(Δ² − ω²)). -/
theorem free_spin_kubo_terms_combine (w D hb : ℝ) (hw : 0 < w) (hD : 0 < D) (hhb : 0 < hb) (hne : D - w ≠ 0)
    (hne1 : 2 * hb * (D ^ 2 - w ^ 2) ≠ 0) :
    (1 / (D - w) + 1 / (D + w)) / (4 * hb) = D / (2 * hb * (D ^ 2 - w ^ 2)) := by
  grind

/-- With χ₀ = 1/(2ħΔ_r), the Ohmic Shiba expression 2παħωχ₀² for the low-frequency absorption equals παω/(2ħΔ_r²). -/
theorem ohmic_shiba_expression_in_renormalised_frequency (w D a hb : ℝ) (hw : 0 < w) (hD : 0 < D) (ha : 0 < a) (hhb : 0 < hb) :
    2 * π * a * hb * w / (2 * hb * D) ^ 2 = π * a * w / (2 * hb * D ^ 2) := by
  field_simp

end SpinBosonModelFreeSusceptibilityAnd
